import Mathlib

/-!
# Film potential and velocity-saturated region of a silicon-on-insulator transistor

An n-channel silicon-on-insulator transistor has a fully depleted film of thickness ts. No flux enters the buried oxide. The potential is taken quadratic in the depth x: p0 − Fs·x + Fs·x²/(2·ts), with p0 the surface potential and Fs = −∂ψ/∂x the vertical field just below the electron sheet (ψ is the potential).

The channel, of length Lc, splits into a gradual region and, at the drain, a velocity-saturated region of length y, joined with continuous surface potential and lateral field where that field equals the saturation field Es. Vg is the gate overdrive (gate voltage minus threshold voltage). The characteristic length lam obeys lam² = (ε_s/ε_ox)·ts·t_ox + ts²/3, with film and gate-oxide permittivities ε_s, ε_ox and gate-oxide thickness t_ox. The drain voltage, taken as given, is the sum of the two regions' voltage drops:
V_DS = Vg·Es·(Lc − y)/(Vg + Es·(Lc − y)) + lam·Es·sinh(y/lam).
-/

open Real

namespace FilmPotentialAndVelocitySaturatedRegion

/-- The quadratic potential profile has zero derivative with respect to depth at x = ts, so its vertical field vanishes at the buried oxide. -/
theorem quadratic_potential_has_zero_slope_at_buried_oxide (ts p0 Fs : ℝ) (hts : 0 < ts) (hp0 : 0 < p0) (hFs : 0 < Fs) :
    deriv (fun x ↦ p0 - Fs * x + Fs * x ^ 2 / (2 * ts)) ts = 0 := by
  have hder : HasDerivAt (fun x ↦ p0 - Fs * x + Fs * x ^ 2 / (2 * ts)) _ ts :=
    (((hasDerivAt_id' _).const_mul Fs).const_sub p0).fun_add ((((hasDerivAt_id' _).fun_pow 2).const_mul Fs).div_const (2 * ts))
  rw [hder.deriv]
  field_simp
  ring

/-- At fixed gate overdrive, the derivative of the drain voltage with respect to the length y of the saturated region is Es·cosh(y/lam) − Es·r², where r = Vg/(Vg + Es·(Lc − y)) and this denominator is assumed nonzero. -/
theorem deriv_drain_voltage_wrt_saturated_length (y Es Vg lam Lc : ℝ) (hy : 0 < y) (hEs : 0 < Es) (hVg : 0 < Vg) (hlam : 0 < lam)
    (hLc : 0 < Lc) (hne : Vg + Es * (Lc - y) ≠ 0) :
    deriv (fun y ↦ Vg * Es * (Lc - y) / (Vg + Es * (Lc - y)) + lam * Es * sinh (y / lam)) y = Es * cosh (y / lam) - Es * (Vg / (Vg + Es * (Lc - y))) ^ 2 := by
  have hder : HasDerivAt (fun y ↦ Vg * Es * (Lc - y) / (Vg + Es * (Lc - y)) + lam * Es * sinh (y / lam)) _ y :=
    ((((hasDerivAt_id' _).const_sub Lc).const_mul (Vg * Es)).fun_div ((((hasDerivAt_id' _).const_sub Lc).const_mul Es).const_add Vg) hne).fun_add (((hasDerivAt_id' _).div_const lam).sinh.const_mul (lam * Es))
  rw [hder.deriv]
  field_simp
  ring

end FilmPotentialAndVelocitySaturatedRegion
